import Mathlib

/-!
# Oxide thickness sensitivity from failure counts: field-law slope, covariance and error coefficients

Oxide films are stressed at fixed voltage vv. Chips of nominal thickness dd follow a Weibull law with slope b and cumulative hazard H(t). In a mixed lot, the thickness deviation x is Gaussian with standard deviation s and shifts the log life by c·x. The lot's small failed fraction F at time ta is taken as H(ta)·exp(L), with L = (b·c·s)²/2. The field law is ln(life) = constant − gg·vv/thickness.

q1 and q2 are the probabilities that a nominal chip has failed by t1 and by the later t2. With a fixed reference hazard H*, u1 = ln(H(t1)/H*), u2 = ln(H(t2)/H*) and yf = ln(F/H*) − 20. Further, lm = ln(t2/t1), rr = ln(t1/ta)/lm, b = (u2 − u1)/lm, Lf = L and cf = c·s.
-/

open Real

namespace OxideThicknessSensitivityFromFailureCounts

/-- Under the field law, the derivative of the log life with respect to the thickness deviation x, at x = 0 and fixed voltage, is gg·vv/dd². -/
theorem deriv_log_life_thickness_at_nominal (gg vv dd : ℝ) (hgg : 0 < gg) (hvv : 0 < vv) (hdd : 0 < dd) (hne : dd + 0 ≠ 0) :
    deriv (fun x ↦ (-gg) * vv / (dd + x)) 0 = gg * vv / dd ^ 2 := by
  have hder : HasDerivAt (fun x ↦ (-gg) * vv / (dd + x)) _ 0 :=
    (hasDerivAt_const _ ((-gg) * vv)).fun_div ((hasDerivAt_id' _).const_add dd) (by positivity)
  rw [hder.deriv]
  ring

/-- Averaging the product of the deviations from the mean over the three outcomes (failed by t1, failed between t1 and t2, surviving t2) gives q1·(1 − q2). This is the covariance of the two failure indicators of one nominal chip. -/
theorem covariance_of_cumulative_failure_indicators (q1 q2 : ℝ) (hq1 : 0 < q1) (hq2 : 0 < q2) :
    q1 * (1 - q1) * (1 - q2) + (q2 - q1) * (0 - q1) * (1 - q2) + (1 - q2) * (0 - q1) * (0 - q2) = q1 * (1 - q2) := by
  ring

/-- Let t* be the time at which the nominal hazard equals H*, so that ln(t*/t2) = −u2/b. Its derivative with respect to u1, at fixed u2, is −q/b with q = u2/(u2 − u1). -/
theorem deriv_log_reference_time_wrt_first_log_hazard (u1 u2 lm : ℝ) (hu1 : 0 < u1) (hu2 : 0 < u2) (hlm : 0 < lm) (hne : u2 - u1 ≠ 0) :
    deriv (fun u1 ↦ (-u2) * lm / (u2 - u1)) u1 = (-(u2 / (u2 - u1))) * lm / (u2 - u1) := by
  have hder : HasDerivAt (fun u1 ↦ (-u2) * lm / (u2 - u1)) _ u1 :=
    (hasDerivAt_const _ ((-u2) * lm)).fun_div ((hasDerivAt_id' _).const_sub u2) hne
  rw [hder.deriv]
  field_simp
  ring

/-- For the same time t* at which the nominal hazard equals H*, the derivative of ln(t*/t2) with respect to u2, at fixed u1, is −(1 − q)/b with q = u2/(u2 − u1). -/
theorem deriv_log_reference_time_wrt_second_log_hazard (u1 u2 lm : ℝ) (hu1 : 0 < u1) (hu2 : 0 < u2) (hlm : 0 < lm) (hne : u2 - u1 ≠ 0) :
    deriv (fun u2 ↦ (-u2) * lm / (u2 - u1)) u2 = (-(1 - u2 / (u2 - u1))) * lm / (u2 - u1) := by
  have hder : HasDerivAt (fun u2 ↦ (-u2) * lm / (u2 - u1)) _ u2 :=
    ((hasDerivAt_id' _).fun_neg.mul_const lm).fun_div ((hasDerivAt_id' _).sub_const u1) hne
  rw [hder.deriv]
  field_simp
  ring

/-- The derivative of c·s with respect to the log failed fraction of the mixed lot, divided by c·s itself, is 1/(2L). The nominal-lot readings are held fixed. -/
theorem relative_deriv_sensitivity_wrt_log_failed_fraction (u1 u2 yf rr lm Lf cf : ℝ) (hu1 : 0 < u1) (hu2 : 0 < u2) (hyf : 0 < yf) (hrr : 0 < rr)
    (hlm : 0 < lm) (hne : u2 - u1 ≠ 0) (hne1 : cf ≠ 0) (hne2 : 2 * Lf ≠ 0)
    (eLf : Lf = 20 + yf - (1 + rr) * u1 + rr * u2) (ecf : cf = √(2 * Lf) * lm / (u2 - u1)) :
    deriv (fun yf ↦ √(2 * (20 + yf - (1 + rr) * u1 + rr * u2)) * lm / (u2 - u1)) yf / cf = 1 / (2 * Lf) := by
  subst ecf eLf
  have hder : HasDerivAt (fun yf ↦ √(2 * (20 + yf - (1 + rr) * u1 + rr * u2)) * lm / (u2 - u1)) _ yf :=
    (((((((hasDerivAt_id' _).const_add 20).sub_const ((1 + rr) * u1)).add_const (rr * u2)).const_mul 2).sqrt (by positivity)).mul_const lm).div_const (u2 - u1)
  rw [hder.deriv]
  grind

/-- Let ρ be the ratio of mixed-lot to nominal-lot time at the same low failed fraction, with ln ρ = −L/b. The derivative of ln ρ with respect to the log failed fraction of the mixed lot is −1/b. -/
theorem deriv_log_time_ratio_wrt_log_failed_fraction (u1 u2 yf rr lm : ℝ) (hu1 : 0 < u1) (hu2 : 0 < u2) (hyf : 0 < yf) (hrr : 0 < rr)
    (hlm : 0 < lm) (hne : u2 - u1 ≠ 0) :
    deriv (fun yf ↦ (-(20 + yf - (1 + rr) * u1 + rr * u2)) * lm / (u2 - u1)) yf = (-lm) / (u2 - u1) := by
  have hder : HasDerivAt (fun yf ↦ (-(20 + yf - (1 + rr) * u1 + rr * u2)) * lm / (u2 - u1)) _ yf :=
    (((((hasDerivAt_id' _).const_add 20).sub_const ((1 + rr) * u1)).add_const (rr * u2)).fun_neg.mul_const lm).div_const (u2 - u1)
  rw [hder.deriv]
  ring

/-- For the same time ratio ρ, with ln ρ = −L/b, the derivative of ln ρ with respect to u1 is (1 + rr − k)/b, where k = L/(u2 − u1). -/
theorem deriv_log_time_ratio_wrt_first_log_hazard (u1 u2 yf rr lm Lf : ℝ) (hu1 : 0 < u1) (hu2 : 0 < u2) (hyf : 0 < yf) (hrr : 0 < rr)
    (hlm : 0 < lm) (hne : u2 - u1 ≠ 0) (eLf : Lf = 20 + yf - (1 + rr) * u1 + rr * u2) :
    deriv (fun u1 ↦ (-(20 + yf - (1 + rr) * u1 + rr * u2)) * lm / (u2 - u1)) u1 = (1 + rr - Lf / (u2 - u1)) * lm / (u2 - u1) := by
  subst eLf
  have hder : HasDerivAt (fun u1 ↦ (-(20 + yf - (1 + rr) * u1 + rr * u2)) * lm / (u2 - u1)) _ u1 :=
    (((((hasDerivAt_id' _).const_mul (1 + rr)).const_sub (20 + yf)).add_const (rr * u2)).fun_neg.mul_const lm).fun_div ((hasDerivAt_id' _).const_sub u2) hne
  rw [hder.deriv]
  field_simp

/-- For the same time ratio ρ, with ln ρ = −L/b, the derivative of ln ρ with respect to u2 is −(rr − k)/b, where k = L/(u2 − u1). -/
theorem deriv_log_time_ratio_wrt_second_log_hazard (u1 u2 yf rr lm Lf : ℝ) (hu1 : 0 < u1) (hu2 : 0 < u2) (hyf : 0 < yf) (hrr : 0 < rr)
    (hlm : 0 < lm) (hne : u2 - u1 ≠ 0) (eLf : Lf = 20 + yf - (1 + rr) * u1 + rr * u2) :
    deriv (fun u2 ↦ (-(20 + yf - (1 + rr) * u1 + rr * u2)) * lm / (u2 - u1)) u2 = (-(rr - Lf / (u2 - u1))) * lm / (u2 - u1) := by
  subst eLf
  have hder : HasDerivAt (fun u2 ↦ (-(20 + yf - (1 + rr) * u1 + rr * u2)) * lm / (u2 - u1)) _ u2 :=
    ((((hasDerivAt_id' _).const_mul rr).const_add (20 + yf - (1 + rr) * u1)).fun_neg.mul_const lm).fun_div ((hasDerivAt_id' _).sub_const u1) hne
  rw [hder.deriv]
  field_simp
  ring

end OxideThicknessSensitivityFromFailureCounts
